import Mathlib

/-!
# Sublimation with return flux: wall temperature at a fixed net flux

Solid HfCl₄ sublimes from a chamber wall at uniform temperature T. Some of the vapour condenses on the wall again, and the rest leaves through a pump port. The wall stays covered, the vapour is ideal and the state is steady. The molar sublimation enthalpy L, the vapour-pressure prefactor, the condensation coefficient and the port's capture probability are constant. Wall and port receive the same incident flux per unit area.

The variable is x = L/(RT), with R the gas constant, so 1/x is the temperature in units of L/R. The emitted flux is proportional to √x·exp(−x). Let λ be the logarithm of the ratio of emitted to net flux. At fixed net flux, λ equals −(x − log x / 2) up to an additive constant. A derivative with respect to λ is written as a quotient of two derivatives with respect to x.
-/

open Real

namespace SublimationWithReturnFluxWallTemperature

/-- For x > 0, the logarithm of the emission factor √x·exp(−x) has the derivative 1/(2x) − 1 with respect to x. -/
theorem log_deriv_emission_factor (x : ℝ) (hx : 0 < x) :
    deriv (fun x ↦ log (√x * exp (-x))) x = 1 / (2 * x) - 1 := by
  have hder : HasDerivAt (fun x ↦ log (√x * exp (-x))) _ x :=
    (((hasDerivAt_id' _).sqrt (by positivity)).fun_mul (hasDerivAt_id' _).fun_neg.exp).log (by positivity)
  rw [hder.deriv]
  field_simp
  rw [Real.sq_sqrt (by positivity)]
  ring

/-- At fixed net flux, the first derivative of the wall temperature with respect to λ is the temperature divided by x − 1/2, with temperature in units of L/R. -/
theorem deriv_temperature_wrt_log_flux_ratio (x : ℝ) (hx : 0 < x) (hne : deriv (fun x ↦ -(x - log x / 2)) x ≠ 0)
    (hne1 : x - 1 / 2 ≠ 0) :
    deriv (fun x ↦ 1 / x) x / deriv (fun x ↦ -(x - log x / 2)) x = 1 / x / (x - 1 / 2) := by
  have hder1 : HasDerivAt (fun x ↦ 1 / x) _ x :=
    (hasDerivAt_const _ 1).fun_div (hasDerivAt_id' _) (by positivity)
  have hder2 : HasDerivAt (fun x ↦ -(x - log x / 2)) _ x :=
    ((hasDerivAt_id' _).fun_sub (((hasDerivAt_id' _).log (by positivity)).div_const 2)).fun_neg
  rw [hder1.deriv, hder2.deriv]
  field_simp
  ring

/-- At fixed net flux, the second derivative of the wall temperature with respect to λ is the temperature times (2x − 1/2)/(x − 1/2)³, with temperature in units of L/R. -/
theorem second_deriv_temperature_wrt_log_flux_ratio (x : ℝ) (hx : 0 < x) (hne : deriv (fun x ↦ -(x - log x / 2)) x ≠ 0)
    (hne1 : x - 1 / 2 ≠ 0) (hne2 : (x - 1 / 2) ^ 3 ≠ 0) :
    deriv (fun x ↦ 1 / x / (x - 1 / 2)) x / deriv (fun x ↦ -(x - log x / 2)) x = 1 / x * (2 * x - 1 / 2) / (x - 1 / 2) ^ 3 := by
  have hder1 : HasDerivAt (fun x ↦ 1 / x / (x - 1 / 2)) _ x :=
    ((hasDerivAt_const _ 1).fun_div (hasDerivAt_id' _) (by positivity)).fun_div ((hasDerivAt_id' _).sub_const (1 / 2)) hne1
  have hder2 : HasDerivAt (fun x ↦ -(x - log x / 2)) _ x :=
    ((hasDerivAt_id' _).fun_sub (((hasDerivAt_id' _).log (by positivity)).div_const 2)).fun_neg
  rw [hder1.deriv, hder2.deriv]
  field_simp
  ring

end SublimationWithReturnFluxWallTemperature
